import Mathlib

/-!
# Keesom interaction of two thermally rotating polar molecules

Two rigid, nonpolarizable molecules with permanent point dipoles μ₁, μ₂ rotate classically in vacuum, in thermal equilibrium, at separation rr. Here kk is Boltzmann's constant, tt the temperature, bb = 1/(kk·tt), aa = μ₁μ₂/(4πε₀), and lam = aa/(kk·tt·rr³) the coupling strength. The free energy is w = −kk·tt·ln Z, where Z is the Boltzmann factor averaged over all orientations. At weak coupling its leading term is the Keesom free energy w_K = −aa²/(3·kk·tt·rr⁶).

The coordinates x, y, z are measured from dipole 1, whose direction has components ex, ey, ez. The factor ff = √(1 + 3cos²θ₁) is that dipole's field strength at molecule 2 in units of μ₁/(4πε₀·rr³), with θ₁ the angle between dipole 1 and the line of centers. Averaging the Boltzmann factor over the directions of dipole 2 alone gives sinh(lam·ff)/(lam·ff). All variables in the theorems are taken positive.
-/

open Real

namespace KeesomInteractionOfTwoThermallyRotating

/-- With e = (ex, ey, ez), R = (x, y, z) and the factor μ₁/(4πε₀) omitted, minus the x-derivative of the dipole potential (e·R)/|R|³ is the field component 3(e·R)x/|R|⁵ − ex/|R|³. This is stated for positive components of e and R. -/
theorem dipole_field_x_component_from_potential (x y z ex ey ez : ℝ) (hx : 0 < x) (hy : 0 < y) (hz : 0 < z) (hex : 0 < ex) (hey : 0 < ey)
    (hez : 0 < ez) :
    -deriv (fun x ↦ (ex * x + ey * y + ez * z) / (√(x ^ 2 + y ^ 2 + z ^ 2)) ^ 3) x = 3 * (ex * x + ey * y + ez * z) * x / (√(x ^ 2 + y ^ 2 + z ^ 2)) ^ 5 - ex / (√(x ^ 2 + y ^ 2 + z ^ 2)) ^ 3 := by
  have hder : HasDerivAt (fun x ↦ (ex * x + ey * y + ez * z) / (√(x ^ 2 + y ^ 2 + z ^ 2)) ^ 3) _ x :=
    ((((hasDerivAt_id' _).const_mul ex).add_const (ey * y)).add_const (ez * z)).fun_div ((((((hasDerivAt_id' _).fun_pow 2).add_const (y ^ 2)).add_const (z ^ 2)).sqrt (by positivity)).fun_pow 3) (by positivity)
  rw [hder.deriv]
  field_simp
  ring

/-- At fixed separation, the derivative of bb·w_K with respect to the inverse thermal energy bb, which is the Keesom mean energy by the Gibbs–Helmholtz relation, equals 2·w_K. -/
theorem keesom_mean_energy_eq_twice_free_energy (aa bb rr : ℝ) (haa : 0 < aa) (hbb : 0 < bb) (hrr : 0 < rr) :
    deriv (fun bb ↦ bb * ((-aa ^ 2) * bb / (3 * rr ^ 6))) bb = 2 * ((-aa ^ 2) * bb / (3 * rr ^ 6)) := by
  have hder : HasDerivAt (fun bb ↦ bb * ((-aa ^ 2) * bb / (3 * rr ^ 6))) _ bb :=
    (hasDerivAt_id' _).fun_mul (((hasDerivAt_id' _).const_mul (-aa ^ 2)).div_const (3 * rr ^ 6))
  rw [hder.deriv]
  ring

/-- The Keesom orientational entropy, minus the temperature derivative of w_K at fixed separation, equals −kk·lam²/3. -/
theorem keesom_entropy_from_free_energy (aa tt rr kk : ℝ) (haa : 0 < aa) (htt : 0 < tt) (hrr : 0 < rr) (hkk : 0 < kk) :
    -deriv (fun tt ↦ (-aa ^ 2) / (3 * kk * tt * rr ^ 6)) tt = (-kk) * (aa / (kk * tt * rr ^ 3)) ^ 2 / 3 := by
  have hder : HasDerivAt (fun tt ↦ (-aa ^ 2) / (3 * kk * tt * rr ^ 6)) _ tt :=
    (hasDerivAt_const _ (-aa ^ 2)).fun_div (((hasDerivAt_id' _).const_mul (3 * kk)).mul_const (rr ^ 6)) (by positivity)
  rw [hder.deriv]
  field_simp
  ring

/-- At fixed ff, applying lam·d/d(lam) to the Boltzmann factor averaged over dipole 2, sinh(lam·ff)/(lam·ff), gives cosh(lam·ff) − sinh(lam·ff)/(lam·ff). -/
theorem coupling_derivative_of_partition_integrand (ff lam : ℝ) (hff : 0 < ff) (hlam : 0 < lam) :
    lam * deriv (fun lam ↦ sinh (lam * ff) / (lam * ff)) lam = cosh (lam * ff) - sinh (lam * ff) / (lam * ff) := by
  have hder : HasDerivAt (fun lam ↦ sinh (lam * ff) / (lam * ff)) _ lam :=
    ((hasDerivAt_id' _).mul_const ff).sinh.fun_div ((hasDerivAt_id' _).mul_const ff) (by positivity)
  rw [hder.deriv]
  field_simp

/-- The polynomial lam²/3 − 7·lam⁴/450, which is the expansion of ln Z through fourth order, factors into the Keesom term lam²/3 times the correction 1 − 7·lam²/150. -/
theorem fourth_order_log_partition_polynomial_factors (lam : ℝ) (hlam : 0 < lam) :
    lam ^ 2 / 3 - 7 * lam ^ 4 / 450 = lam ^ 2 / 3 * (1 - 7 * lam ^ 2 / 150) := by
  ring

end KeesomInteractionOfTwoThermallyRotating
